import Mathlib

/-!
# Germanium enrichment at the oxidation front of a SiGe film

A solid SiGe film (initial thickness h₀, uniform initial Ge fraction x₀) is oxidised from above, thinning to h = h₀−vt at constant speed v. Density and interdiffusion coefficient D are constant; no oxide takes up Ge.

While the enriched layer is thin against h, the Ge fraction x, written as c = x/x₀−1, obeys ∂c/∂θ = ∂²c/∂Y² + ∂c/∂Y, with −∂c/∂Y = 1+c at Y = 0. Here θ = v²t/D, and Y is depth below the front in units of D/v. The Laplace transform of c in θ, with variable p, is Ahat·exp(−lam·Y), with decay constant lam and surface amplitude Ahat.

The initial Péclet number is r = vh₀/D, the current one P = vh/D. In the linear growth stage (θ ≫ 1, P ≫ 1), the top-to-bottom difference in x divided by its mean is δ ≈ (P/r)(1+r−P).
-/

open Real

namespace GermaniumEnrichmentAtTheOxidationFront

/-- For p > 0, the decay constant lam = 1/2 + √(p + 1/4) satisfies lam² − lam = p, the characteristic equation of the Laplace-transformed diffusion equation in the frame of the front. -/
theorem decay_constant_solves_characteristic_equation (p lam : ℝ) (hp : 0 < p) (elam : lam = 1 / 2 + √(p + 1 / 4)) :
    lam ^ 2 - lam = p := by
  subst elam
  grind

/-- For p > 0 and lam = 1/2 + √(p + 1/4), the amplitude Ahat = lam/p² satisfies lam·Ahat = 1/p + Ahat, the Laplace-transformed condition of complete Ge rejection at the front. -/
theorem surface_amplitude_satisfies_rejection_condition (p lam Ahat : ℝ) (hp : 0 < p) (elam : lam = 1 / 2 + √(p + 1 / 4))
    (eAhat : Ahat = lam / p ^ 2) :
    lam * Ahat = 1 / p + Ahat := by
  subst eAhat elam
  grind

/-- For an initial Péclet number r > 0, the linear-stage expression (P/r)(1 + r − P) for the relative composition difference takes the value (r + 1)²/(4r) at P = (r + 1)/2. -/
theorem linear_stage_relative_difference_at_half_r_plus_half (r : ℝ) (hr : 0 < r) :
    (r + 1) / 2 / r * (1 + r - (r + 1) / 2) = (r + 1) ^ 2 / (4 * r) := by
  ring

end GermaniumEnrichmentAtTheOxidationFront
